import Mathlib

/-!
# In-shell value of r·r in the electron impact broadening of hydrogenic lines

Passing electrons broaden the lines of a nonrelativistic, spinless one-electron atom of nuclear charge Ze. In the impact approximation (straight paths, dipole coupling to second order, unperturbed lower shell), the dipole's decay rate is proportional to r·r, where r is the bound electron's position projected on the degenerate upper shell.

In the theorems, n is this shell's principal quantum number and l the orbital quantum number, both treated as real numbers. Taken as given are the radial dipole integral between l and l−1, Q(n,l) = −(3/2)n√(n²−l²) a₀/Z, with a₀ the Bohr radius, and the angular weights (l+1)/(2l+1) for l → l+1 and l/(2l+1) for l → l−1. The eigenvalue of r·r is the correspondingly weighted sum of Q(n,l+1)² and Q(n,l)². The theorems cover the algebra that reduces it to (9/4)n²(n²−l²−l−1), in units of a₀²/Z², and evaluates two cases.
-/

open Real

namespace InShellValueOfRR

/-- For n > 0 and 2l+1 ≠ 0, the factors n²−(l+1)² and n²−l² of the squared radial integrals, weighted by (l+1)/(2l+1) and l/(2l+1), add up to n²−l²−l−1. -/
theorem weighted_sum_of_squared_radial_factors (n l : ℝ) (hn : 0 < n) (hne : 2 * l + 1 ≠ 0) :
    ((l + 1) * (n ^ 2 - (l + 1) ^ 2) + l * (n ^ 2 - l ^ 2)) / (2 * l + 1) = n ^ 2 - l ^ 2 - l - 1 := by
  grind

/-- At l = n−1, the expression (9/4)n²(n²−l²−l−1) for the eigenvalue of r·r, in units of a₀²/Z², equals (9/4)n²(n−1). -/
theorem r_dot_r_expression_at_maximal_l (n : ℝ) (hn : 0 < n) :
    9 / 4 * n ^ 2 * (n ^ 2 - (n - 1) ^ 2 - (n - 1) - 1) = 9 / 4 * n ^ 2 * (n - 1) := by
  ring

/-- At l = 1, as in the upper state of a Lyman line, the expression (9/4)n²(n²−l²−l−1) for the eigenvalue of r·r, in units of a₀²/Z², equals (9/4)n²(n²−3). -/
theorem r_dot_r_expression_for_p_states (n : ℝ) (hn : 0 < n) :
    9 / 4 * n ^ 2 * (n ^ 2 - 1 ^ 2 - 1 - 1) = 9 / 4 * n ^ 2 * (n ^ 2 - 3) := by
  ring

end InShellValueOfRR
